import Mathlib

/-!
# J = 5/2 in a cubic field: diagonal elements of the quartic operator and the Γ₈ quartet along [111]

A level with angular momentum J = 5/2 (ħ = 1) and Jz eigenstates |m⟩ lies in a cubic field with fourfold axes x, y, z. The Hamiltonian, proportional to Q = Jx⁴+Jy⁴+Jz⁴ − X(3X−1)/5 with X = J(J+1), splits it into a doublet and a quartet Γ₈. With J± = Jx±iJy, one has Jx⁴+Jy⁴ = (J₊⁴+J₋⁴+W)/8, where W sums the six orderings of two J₊ and two J₋.

Below, mq is m; Xs and Xv stand for X. The squared ladder factors are p1 for m↔m+1, p2 for m+1↔m+2, q1 for m↔m−1 and q2 for m−1↔m−2.

For a magnetic field along the unit vector n, the characteristic polynomial of n·J projected on Γ₈ is taken as given: λ⁴ − (65/18)λ² + 121/144 + (20/3)K, with K = nx²ny²+ny²nz²+nz²nx². Its variable λ is lam.
-/

open Real

namespace JInACubicFieldDiagonal

/-- The ladder walk from m that goes up twice and returns contributes p1·p2, and the one that goes down twice and returns contributes q1·q2. Their sum is 2X² − 4Xm² − 4X + 2m⁴ + 10m². -/
theorem two_up_and_two_down_walks_sum (mq Xs p1 p2 q1 q2 : ℝ) (ep1 : p1 = Xs - mq * (mq + 1))
    (ep2 : p2 = Xs - (mq + 1) * (mq + 2)) (eq1 : q1 = Xs - mq * (mq - 1))
    (eq2 : q2 = Xs - (mq - 1) * (mq - 2)) :
    p1 * p2 + q1 * q2 = 2 * Xs ^ 2 - 4 * Xs * mq ^ 2 - 4 * Xs + 2 * mq ^ 4 + 10 * mq ^ 2 := by
  subst eq2 eq1 ep2 ep1
  ring

/-- Adding (p1 + q1)² for the four walks that pass through m after two steps gives the diagonal element of W. This sum equals 6m⁴ − 12Xm² + 10m² + 6X² − 4X. -/
theorem six_ladder_walks_sum (mq Xs p1 p2 q1 q2 : ℝ) (ep1 : p1 = Xs - mq * (mq + 1))
    (ep2 : p2 = Xs - (mq + 1) * (mq + 2)) (eq1 : q1 = Xs - mq * (mq - 1))
    (eq2 : q2 = Xs - (mq - 1) * (mq - 2)) :
    p1 * p2 + q1 * q2 + (p1 + q1) ^ 2 = 6 * mq ^ 4 - 12 * Xs * mq ^ 2 + 10 * mq ^ 2 + 6 * Xs ^ 2 - 4 * Xs := by
  subst eq2 eq1 ep2 ep1
  ring

/-- Twenty times the diagonal element of Q, written with the sum over the six walks, equals 35m⁴ − 30Xm² + 25m² − 6X + 3X². This polynomial, with Jz in place of m, defines the Stevens operator O₄⁰. -/
theorem twenty_times_quartic_diagonal_eq_stevens_polynomial (mq Xs p1 p2 q1 q2 : ℝ) (ep1 : p1 = Xs - mq * (mq + 1))
    (ep2 : p2 = Xs - (mq + 1) * (mq + 2)) (eq1 : q1 = Xs - mq * (mq - 1))
    (eq2 : q2 = Xs - (mq - 1) * (mq - 2)) :
    20 * ((p1 * p2 + q1 * q2 + (p1 + q1) ^ 2) / 8 + mq ^ 4 - Xs * (3 * Xs - 1) / 5) = 35 * mq ^ 4 - 30 * Xs * mq ^ 2 + 25 * mq ^ 2 - 6 * Xs + 3 * Xs ^ 2 := by
  subst eq2 eq1 ep2 ep1
  ring

/-- For X = 35/4, that is J = 5/2, the polynomial 35m⁴ − 30Xm² + 25m² − 6X + 3X² equals 35m⁴ − (475/2)m² + 3X(X − 2). -/
theorem stevens_polynomial_at_j_five_halves (mq Xv : ℝ) (eXv : Xv = 35 / 4) :
    35 * mq ^ 4 - 30 * Xv * mq ^ 2 + 25 * mq ^ 2 - 6 * Xv + 3 * Xv ^ 2 = 35 * mq ^ 4 - 475 / 2 * mq ^ 2 + 3 * Xv * (Xv - 2) := by
  subst eXv
  ring

/-- For a magnetic field along [111], where (20/3)K = 20/9, the characteristic polynomial of the quartet factors as (λ² − 9/4)(λ² − 49/36). -/
theorem quartet_polynomial_factors_along_111 (lam : ℝ) :
    lam ^ 4 - 65 / 18 * lam ^ 2 + 121 / 144 + 20 / 9 = (lam ^ 2 - 9 / 4) * (lam ^ 2 - 49 / 36) := by
  ring

end JInACubicFieldDiagonal
